import Mathlib

/-!
# Long-range error of the second-order EL-HAV energy for one electron on two equal nuclei

One nonrelativistic electron moves around two fixed nuclei, each of charge Zs, a distance Rs apart (atomic units). The monopole repulsion Zs(Zs − 1)/Rs between the one-electron fragment and the other nucleus is subtracted. The scaled separation is rho = Zs·Rs; energies written in rho are in units of Zs² hartree.

Two large-rho expansions, each with remainder O(rho⁻⁶), are taken as given for the lowest gerade and ungerade states. The interaction energy is −9/(4 rho⁴). The second-order energy of Eisenschitz–London–Hirschfelder–van der Avoird (EL-HAV) symmetry-adapted perturbation theory is −(9/4 + 7/6 + 3/(2 rho))/(2 rho⁴). Here 9/4 is the dipole response integral of the 1s state at its own nucleus, 7/6 is the free-particle response integral at the other nucleus, and 3/(2 rho) corrects the latter for the first nucleus's attraction. The theorems are algebraic identities, with remainders dropped.
-/

open Real

namespace LongRangeErrorOfTheSecond

/-- The nuclear repulsion Zs²/Rs minus the monopole repulsion Zs(Zs − 1)/Rs equals Zs/Rs. -/
theorem nuclear_repulsion_minus_monopole_repulsion (Zs Rs : ℝ) (hZs : 0 < Zs) (hRs : 0 < Rs) :
    Zs ^ 2 / Rs - Zs * (Zs - 1) / Rs = Zs / Rs := by
  ring

/-- The three response contributions 9/4, 7/6 and 3/(2 rho), summed and multiplied by −1/(2 rho⁴), give −41/(24 rho⁴) − 3/(4 rho⁵), the truncated second-order EL-HAV energy. -/
theorem second_order_energy_terms_collected (rho : ℝ) (hrho : 0 < rho) :
    (-(9 / 4 + 7 / 6 + 3 / (2 * rho))) / (2 * rho ^ 4) = (-41) / (24 * rho ^ 4) - 3 / (4 * rho ^ 5) := by
  ring

/-- The second-order EL-HAV energy through rho⁻⁵, divided by the leading interaction energy −9/(4 rho⁴), equals 41/54 + 1/(3 rho). -/
theorem ratio_of_second_order_to_interaction_energy (rho : ℝ) (hrho : 0 < rho) (hne : (-9) / (4 * rho ^ 4) ≠ 0) :
    ((-41) / (24 * rho ^ 4) - 3 / (4 * rho ^ 5)) / ((-9) / (4 * rho ^ 4)) = 41 / 54 + 1 / (3 * rho) := by
  field_simp
  ring

/-- The leading interaction energy −9/(4 rho⁴) minus the second-order EL-HAV energy through rho⁻⁵ equals −13/(24 rho⁴) + 3/(4 rho⁵). -/
theorem interaction_energy_minus_second_order_energy (rho : ℝ) (hrho : 0 < rho) :
    (-9) / (4 * rho ^ 4) + 41 / (24 * rho ^ 4) + 3 / (4 * rho ^ 5) = (-13) / (24 * rho ^ 4) + 3 / (4 * rho ^ 5) := by
  ring

/-- Evaluating the truncated second-order EL-HAV energy at rho = Zs·Rs and multiplying by Zs² gives −41/(24 Zs² Rs⁴) − 3/(4 Zs³ Rs⁵), its value in hartree. -/
theorem second_order_energy_in_hartree (Zs Rs : ℝ) (hZs : 0 < Zs) (hRs : 0 < Rs) :
    Zs ^ 2 * ((-41) / (24 * (Zs * Rs) ^ 4) - 3 / (4 * (Zs * Rs) ^ 5)) = (-41) / (24 * Zs ^ 2 * Rs ^ 4) - 3 / (4 * Zs ^ 3 * Rs ^ 5) := by
  field_simp

end LongRangeErrorOfTheSecond
